import Mathlib

/-!
# Field redistribution and free deflection in a series piezoelectric bimorph

Two equal, oppositely poled layers form a thin clamped strip of total thickness t, with voltage V across the stack. The premises are linear material, small slopes, plane sections, stress only along the length, electric displacement only along the thickness, and no internal free charge. The height z is measured from the interface, and q is the curvature, so the strain is q·z. In the upper layer (z > 0) the piezoelectric coefficient is d = |d₃₁|. Y is Young's modulus at constant field and ep the permittivity at constant stress. Ez is the field along +z and Tz the lengthwise stress, both at height z. Both ks and u denote the squared coupling factor k² = d²Y/ep. The factor ru = (1 − u)/(1 − 3u/4) is the ratio of the free tip deflection with the field redistributed by bending to that with a uniform field V/t.
-/

open Real

namespace FieldRedistributionAndFreeDeflectionIn

/-- In the upper layer, with the field Ez = V/t + d·Y·q·(t/4 − z)/(ep·(1 − ks)) and the stress Tz = Y·(q·z − d·Ez), the electric displacement d·Tz + ep·Ez equals ep·(1 − ks)·V/t + d·Y·q·t/4, which does not depend on z. -/
theorem electric_displacement_uniform_in_upper_layer (t V d Y ep q z ks Ez Tz : ℝ) (ht : 0 < t) (hV : 0 < V) (hd : 0 < d) (hY : 0 < Y)
    (hep : 0 < ep) (hq : 0 < q) (hz : 0 < z) (hne : ep * (1 - ks) ≠ 0)
    (eks : ks = d ^ 2 * Y / ep)
    (eEz : Ez = V / t + d * Y * q * (t / 4 - z) / (ep * (1 - ks)))
    (eTz : Tz = Y * (q * z - d * Ez)) :
    d * Tz + ep * Ez = ep * (1 - ks) * V / t + d * Y * q * t / 4 := by
  subst eTz eEz eks
  grind

/-- For the deflection ratio ru = (1 − u)/(1 − 3u/4), the relative reduction 1 − ru of the free tip deflection equals (u/4)/(1 − 3u/4). -/
theorem relative_reduction_of_free_deflection (u ru : ℝ) (hu : 0 < u) (hne : 1 - 3 * u / 4 ≠ 0) (eru : ru = (1 - u) / (1 - 3 * u / 4)) :
    1 - ru = u / 4 / (1 - 3 * u / 4) := by
  subst eru
  grind

end FieldRedistributionAndFreeDeflectionIn
